import Mathlib

/-!
# Interface depth, sputter rates and beam current from AlGaN/GaN crater depths

An AlGaN layer on GaN is sputtered through an abrupt interface. Each layer erodes at a constant rate, and rates are proportional to beam current. The crater has depth Dx after a time tx in AlGaN and yx in GaN. The ratio of the AlGaN rate to the GaN rate is rx, or Ax / Gx, where Ax and Gx are the crater depths in AlGaN and GaN references sputtered for equal times at equal current.

F0 is the interface depth below the original surface and fx = F0 / Dx. V0 and W0 are the GaN and AlGaN rates in the layered sample. Q0 is the beam current for that sample relative to the reference current, divided by the reference sputter time. ux is a gain factor common to all three crater depths, and ex is a shift of the interface time at fixed total time.
-/

open Real

namespace InterfaceDepthSputterRatesAndBeam

/-- Dividing the crater depth in proportion to time gives an interface depth that differs from the two-rate value by Dx·tx·yx·(1 − rx)/((tx + yx)(rx·tx + yx)). -/
theorem proportional_depth_sub_two_rate_depth (rx tx yx Dx : ℝ) (hrx : 0 < rx) (htx : 0 < tx) (hyx : 0 < yx) (hDx : 0 < Dx) :
    Dx * tx / (tx + yx) - Dx * rx * tx / (rx * tx + yx) = Dx * tx * yx * (1 - rx) / ((tx + yx) * (rx * tx + yx)) := by
  field_simp
  ring

/-- Multiplying all three crater depths by the same gain factor multiplies the interface depth by that factor. -/
theorem interface_depth_scales_with_common_gain (tx yx Dx Ax Gx ux F0 : ℝ) (htx : 0 < tx) (hyx : 0 < yx) (hDx : 0 < Dx) (hAx : 0 < Ax)
    (hGx : 0 < Gx) (hux : 0 < ux) (hne : Ax / Gx * (tx + 0) + yx - 0 ≠ 0)
    (hne1 : ux * Ax / (ux * Gx) * (tx + 0) + yx - 0 ≠ 0)
    (eF0 : F0 = Dx * (Ax / Gx) * (tx + 0) / (Ax / Gx * (tx + 0) + yx - 0)) :
    ux * Dx * (ux * Ax / (ux * Gx)) * (tx + 0) / (ux * Ax / (ux * Gx) * (tx + 0) + yx - 0) = ux * F0 := by
  subst eF0
  field_simp

/-- The relative sensitivity of the GaN rate to the AlGaN reference depth, (Ax/V0)·∂V0/∂Ax, is −fx. -/
theorem gan_rate_relative_sensitivity_to_algan_reference_depth (tx yx Dx Ax Gx V0 F0 fx : ℝ) (htx : 0 < tx) (hyx : 0 < yx) (hDx : 0 < Dx) (hAx : 0 < Ax)
    (hGx : 0 < Gx) (hne : Ax / Gx * (tx + 0) + yx - 0 ≠ 0) (hne1 : V0 ≠ 0)
    (eV0 : V0 = Dx / (Ax / Gx * (tx + 0) + yx - 0))
    (eF0 : F0 = Dx * (Ax / Gx) * (tx + 0) / (Ax / Gx * (tx + 0) + yx - 0))
    (efx : fx = F0 / Dx) :
    deriv (fun Ax ↦ Dx / (Ax / Gx * (tx + 0) + yx - 0)) Ax * Ax / V0 = -fx := by
  subst efx eF0 eV0
  have hder : HasDerivAt (fun Ax ↦ Dx / (Ax / Gx * (tx + 0) + yx - 0)) _ Ax :=
    (hasDerivAt_const _ Dx).fun_div (((((hasDerivAt_id' _).div_const Gx).mul_const (tx + 0)).add_const yx).sub_const 0) hne
  rw [hder.deriv]
  field_simp
  ring

/-- The relative sensitivity of the AlGaN rate in the layered sample to the AlGaN reference depth, (Ax/W0)·∂W0/∂Ax, is 1 − fx. -/
theorem algan_rate_relative_sensitivity_to_algan_reference_depth (tx yx Dx Ax Gx V0 W0 F0 fx : ℝ) (htx : 0 < tx) (hyx : 0 < yx) (hDx : 0 < Dx)
    (hAx : 0 < Ax) (hGx : 0 < Gx) (hne : Ax / Gx * (tx + 0) + yx - 0 ≠ 0) (hne1 : W0 ≠ 0)
    (eV0 : V0 = Dx / (Ax / Gx * (tx + 0) + yx - 0)) (eW0 : W0 = V0 * Ax / Gx)
    (eF0 : F0 = Dx * (Ax / Gx) * (tx + 0) / (Ax / Gx * (tx + 0) + yx - 0))
    (efx : fx = F0 / Dx) :
    deriv (fun Ax ↦ Dx / (Ax / Gx * (tx + 0) + yx - 0) * Ax / Gx) Ax * Ax / W0 = 1 - fx := by
  subst efx eF0 eW0 eV0
  have hder : HasDerivAt (fun Ax ↦ Dx / (Ax / Gx * (tx + 0) + yx - 0) * Ax / Gx) _ Ax :=
    (((hasDerivAt_const _ Dx).fun_div (((((hasDerivAt_id' _).div_const Gx).mul_const (tx + 0)).add_const yx).sub_const 0) hne).fun_mul (hasDerivAt_id' _)).div_const Gx
  rw [hder.deriv]
  grind

/-- The relative sensitivity of Q0, the relative beam current divided by the reference sputter time, to the AlGaN reference depth is −fx. -/
theorem beam_current_relative_sensitivity_to_algan_reference_depth (tx yx Dx Ax Gx V0 Q0 F0 fx : ℝ) (htx : 0 < tx) (hyx : 0 < yx) (hDx : 0 < Dx)
    (hAx : 0 < Ax) (hGx : 0 < Gx) (hne : Ax / Gx * (tx + 0) + yx - 0 ≠ 0) (hne1 : Q0 ≠ 0)
    (eV0 : V0 = Dx / (Ax / Gx * (tx + 0) + yx - 0)) (eQ0 : Q0 = V0 / Gx)
    (eF0 : F0 = Dx * (Ax / Gx) * (tx + 0) / (Ax / Gx * (tx + 0) + yx - 0))
    (efx : fx = F0 / Dx) :
    deriv (fun Ax ↦ Dx / (Ax / Gx * (tx + 0) + yx - 0) / Gx) Ax * Ax / Q0 = -fx := by
  subst efx eF0 eQ0 eV0
  have hder : HasDerivAt (fun Ax ↦ Dx / (Ax / Gx * (tx + 0) + yx - 0) / Gx) _ Ax :=
    ((hasDerivAt_const _ Dx).fun_div (((((hasDerivAt_id' _).div_const Gx).mul_const (tx + 0)).add_const yx).sub_const 0) hne).div_const Gx
  rw [hder.deriv]
  field_simp
  ring

/-- With the total sputter time fixed, the derivative of the GaN rate with respect to the interface-time shift ex at zero shift, divided by the rate itself, is (1 − Ax/Gx)/((Ax/Gx)·tx + yx). -/
theorem gan_rate_relative_derivative_in_interface_time (tx yx Dx Ax Gx V0 : ℝ) (htx : 0 < tx) (hyx : 0 < yx) (hDx : 0 < Dx) (hAx : 0 < Ax)
    (hGx : 0 < Gx) (hne : Ax / Gx * (tx + 0) + yx - 0 ≠ 0) (hne1 : V0 ≠ 0)
    (eV0 : V0 = Dx / (Ax / Gx * (tx + 0) + yx - 0)) :
    deriv (fun ex ↦ Dx / (Ax / Gx * (tx + ex) + yx - ex)) 0 / V0 = (1 - Ax / Gx) / (Ax / Gx * tx + yx) := by
  subst eV0
  have hder : HasDerivAt (fun ex ↦ Dx / (Ax / Gx * (tx + ex) + yx - ex)) _ 0 :=
    (hasDerivAt_const _ Dx).fun_div (((((hasDerivAt_id' _).const_add tx).const_mul (Ax / Gx)).add_const yx).fun_sub (hasDerivAt_id' _)) (by positivity)
  rw [hder.deriv]
  grind

end InterfaceDepthSputterRatesAndBeam
